import Mathlib

/-!
# Competing dissociation and ethane elimination of the triethylgallium–ammonia adduct

The adduct Ga(C₂H₅)₃:NH₃ is taken to decay at constant temperature by dissociation or ethane elimination, with first-order coefficients kd and ke; t is time and c0 the initial concentration.

The dissociation flux is modelled classically, with canonical equilibrium, harmonic potentials and no recrossing. Here the well has three modes with angular frequencies w1, w2, w3 and partition function Zw. The dissociation dividing plane has two transverse modes with angular frequencies d1, d2, partition function Zd, and minimum energy ud per molecule above the well bottom. Ts is the absolute temperature, kb Boltzmann's constant and hb the reduced Planck constant ħ.

When recombination is included, free Ga(C₂H₅)₃ re-forms the adduct with pseudo-first-order coefficient kr or is removed irreversibly, without forming ethane, with coefficient kl. Then fs is its probability of escaping recombination, and Ps the adduct's total probability of releasing ethane.
-/

open Real

namespace CompetingDissociationAndEthaneEliminationOf

/-- The adduct concentration c0·exp(−(kd + ke)·t) has a time derivative equal to −(kd + ke) times itself. -/
theorem exponential_decay_satisfies_adduct_rate_equation (kd ke t c0 : ℝ) (hkd : 0 < kd) (hke : 0 < ke) (ht : 0 < t) (hc0 : 0 < c0) :
    deriv (fun t ↦ c0 * exp ((-(kd + ke)) * t)) t = (-(kd + ke)) * c0 * exp ((-(kd + ke)) * t) := by
  have hder : HasDerivAt (fun t ↦ c0 * exp ((-(kd + ke)) * t)) _ t :=
    ((hasDerivAt_id' _).const_mul (-(kd + ke))).exp.const_mul c0
  rw [hder.deriv]
  ring

/-- With the classical harmonic partition functions of a three-mode well and a two-mode dividing plane, the dissociation flux per molecule, kb·Ts/(2π·hb)·Zd/Zw, equals exp(−ud/(kb·Ts)) times the temperature-independent prefactor w1·w2·w3/(2π·d1·d2). -/
theorem three_mode_dissociation_flux_has_arrhenius_form (Ts hb kb ud w1 w2 w3 d1 d2 Zd Zw : ℝ) (hTs : 0 < Ts) (hhb : 0 < hb) (hkb : 0 < kb)
    (hud : 0 < ud) (hw1 : 0 < w1) (hw2 : 0 < w2) (hw3 : 0 < w3) (hd1 : 0 < d1) (hd2 : 0 < d2)
    (eZd : Zd = exp ((-ud) / (kb * Ts)) * (kb * Ts / hb) ^ 2 / (d1 * d2))
    (eZw : Zw = (kb * Ts / hb) ^ 3 / (w1 * w2 * w3)) :
    kb * Ts / (2 * π * hb) * Zd / Zw = w1 * w2 * w3 / (2 * π * d1 * d2) * exp ((-ud) / (kb * Ts)) := by
  subst eZw eZd
  field_simp

/-- With escape probability fs = kl/(kl + kr), the ethane yield Ps = ke/(ke + fs·kd) satisfies the balance for recombination: it equals the probability ke/(kd + ke) of eliminating at once plus the probability kd/(kd + ke)·(1 − fs)·Ps of dissociating, re-forming and releasing ethane later. -/
theorem ethane_yield_satisfies_recombination_balance (kd ke kr kl fs Ps : ℝ) (hkd : 0 < kd) (hke : 0 < ke) (hkr : 0 < kr) (hkl : 0 < kl)
    (efs : fs = kl / (kl + kr)) (ePs : Ps = ke / (ke + fs * kd)) :
    ke / (kd + ke) + kd / (kd + ke) * (1 - fs) * Ps = Ps := by
  subst ePs efs
  field_simp
  ring

end CompetingDissociationAndEthaneEliminationOf
